import Mathlib

/-!
# Exponential filtering for threshold endpoint detection on a falling ramp

An aluminium etch stops when the AlCl emission, falling from its plateau with slope −m, crosses a threshold. Samples, spaced Δ with uniformly random offset, carry independent Gaussian noise of standard deviation s and pass an exponential filter of time T. On a steady ramp without lag correction, the mean-square timing error (crossings counted with signs) is J = H²+τ²Δ/(2H)+Δ²/12, with τ = s/m and mean delay H = (Δ/2)coth(Δ/(2T)). Unfiltered, it is J_raw = τ²+Δ²/3. For T ≫ Δ, J ≈ T²+τ²Δ/(2T), which has minimum J₀ at T₀.

In mistuned_filter_error_ratio, b = T/T₀. In ramp_response_solves_filter_equation, y is the time since the ramp began and b = T. In raw_minus_filtered_error_factorises, y = H/Δ, b = τ/Δ, and b²/(y(y+1/2)) = κ², where κ is the standard deviation of one output step divided by mΔ.
-/

open Real

namespace ExponentialFilteringForThresholdEndpointDetection

/-- For a filter time b > 0 times T₀, the long-filter error ratio J/J₀ = (b² + 2/b)/3 equals 1 plus the fractional excess (b − 1)²(b + 2)/(3b). -/
theorem mistuned_filter_error_ratio (b : ℝ) (hb : 0 < b) :
    (b ^ 2 + 2 / b) / 3 = 1 + (b - 1) ^ 2 * (b + 2) / (3 * b) := by
  field_simp
  ring

/-- For time y > 0 and filter time b > 0, the function u(y) = −(y − b(1 − exp(−y/b))) satisfies the filter equation b·du/dy + u = −y. Here u is the noise-free output and −y the ramp input, each measured from the plateau and divided by m. -/
theorem ramp_response_solves_filter_equation (y b : ℝ) (hy : 0 < y) (hb : 0 < b) :
    b * deriv (fun y ↦ -(y - b * (1 - exp ((-y) / b)))) y - (y - b * (1 - exp ((-y) / b))) = -y := by
  have hder : HasDerivAt (fun y ↦ -(y - b * (1 - exp ((-y) / b)))) _ y :=
    ((hasDerivAt_id' _).fun_sub ((((hasDerivAt_id' _).fun_neg.div_const b).exp.const_sub 1).const_mul b)).fun_neg
  rw [hder.deriv]
  field_simp
  ring

/-- The unfiltered minus the filtered mean-square timing error, in units of Δ², factorises as (J_raw − J)/Δ² = (κ² − 1)(y² − 1/4), where y = H/Δ and κ² = b²/(y(y + 1/2)). -/
theorem raw_minus_filtered_error_factorises (y b : ℝ) (hy : 0 < y) (hb : 0 < b) :
    b ^ 2 + 1 / 3 - (y ^ 2 + b ^ 2 / (2 * y) + 1 / 12) = (b ^ 2 / (y * (y + 1 / 2)) - 1) * (y ^ 2 - 1 / 4) := by
  field_simp
  ring

end ExponentialFilteringForThresholdEndpointDetection
